import Mathlib

/-!
# Fluorine utilisation in a chamber clean

Fluorine atoms supplied to a well-mixed chamber etch a film from its walls or are lost to pumping and recombination. At atom density n, the loss rate is LL·n and the film uptake per area is kk·n, with constant LL and kk. The initially coated area is aa. The supply stops when the thickest film has just cleared.

In the first two theorems, storage of free atoms in the gas is neglected. A fraction f of the area carries the thickness hl + dh, the rest hl. For a general film, lam = LL/(kk·aa), and r is the maximum thickness divided by the mean thickness over the coated area.

The last theorem includes storage, for a uniform film that is still present. S0 is the constant supply rate in atoms per time, v the gas volume, w = LL + kk·aa, and nt the atom density at time t.
-/

open Real

namespace FluorineUtilisationInAChamberClean

/-- The supply for a film with two thicknesses is added up over two stages, first with the whole area coated and then with only the thicker part. The fraction of this supply taken up by the film is 1/(1 + λr), where λ = LL/(kk·aa) and r is the maximum thickness divided by the mean. -/
theorem utilisation_of_two_thickness_film (f hl dh kk LL aa : ℝ) (hf : 0 < f) (hhl : 0 < hl) (hdh : 0 < dh) (hkk : 0 < kk)
    (hLL : 0 < LL) (haa : 0 < aa) :
    aa * (hl + f * dh) / (hl * (LL + kk * aa) / kk + dh * (LL + kk * f * aa) / kk) = 1 / (1 + LL / (kk * aa) * (hl + dh) / (hl + f * dh)) := by
  field_simp
  ring

/-- The supply for a film with thickness ratio r, relative to that for a uniform film of the same area and volume, is 1 plus the product of r − 1 and the fraction of atoms lost in the uniform clean. -/
theorem relative_supply_of_nonuniform_film (lam r : ℝ) (hlam : 0 < lam) (hr : 0 < r) :
    (1 + lam * r) / (1 + lam) = 1 + (1 - 1 / (1 + lam)) * (r - 1) := by
  field_simp
  ring

/-- The density S0/w · (1 − exp(−w·t/v)) satisfies the atom balance: the gas volume times the time derivative of the density equals the supply rate minus the combined rate of loss and film uptake. -/
theorem filling_density_satisfies_atom_balance (S0 w v t nt : ℝ) (hS0 : 0 < S0) (hw : 0 < w) (hv : 0 < v) (ht : 0 < t)
    (ent : nt = S0 / w * (1 - exp ((-w) * t / v))) :
    v * deriv (fun t ↦ S0 / w * (1 - exp ((-w) * t / v))) t = S0 - w * nt := by
  subst ent
  have hder : HasDerivAt (fun t ↦ S0 / w * (1 - exp ((-w) * t / v))) _ t :=
    ((((hasDerivAt_id' _).const_mul (-w)).div_const v).exp.const_sub 1).const_mul (S0 / w)
  rw [hder.deriv]
  field_simp
  ring

end FluorineUtilisationInAChamberClean
